import Mathlib

/-!
# Narrow-band level-set method for a flat etch front

The flat floor of a cavity etched into silicon moves down at constant speed through a cubic three-dimensional grid with nn nodes along each edge. Lengths are in cells. The floor is at depth s, a layer of nodes at depth z, and the floor advances by cc cells per time step. The level-set function is the signed distance z − s. It is updated only in a band of half-width kk around the floor, which holds 2·kk·nn² nodes. Each step costs the computing time ua per band node, and each rebuild of the band costs rb per node of the whole grid. The band is rebuilt when the floor reaches its lower edge or, with a guard, gm cells before that. Without a guard, the half-width of least cost per step is ks = √(rb·cc·nn/(2·ua)), with kk treated as a real number.
-/

open Real

namespace NarrowBandLevelSetMethodFor

/-- One first-order upwind step, applied to the signed distance z − s with the value z − 1 − s in the layer above, gives the signed distance to the floor at its new depth s + cc. -/
theorem upwind_step_gives_signed_distance_to_advanced_floor (cc z s : ℝ) (hcc : 0 < cc) (hz : 0 < z) (hs : 0 < s) :
    z - s - cc * (z - s - (z - 1 - s)) = z - (s + cc) := by
  ring

/-- Take the time of one full-grid rebuild divided by the time of one update of a band of half-width kk. The square root of cc·kk times this ratio equals the half-width ks. -/
theorem optimal_half_width_from_rebuild_and_update_times (ua rb cc nn kk ks : ℝ) (hua : 0 < ua) (hrb : 0 < rb) (hcc : 0 < cc) (hnn : 0 < nn)
    (hkk : 0 < kk) (eks : ks = √(rb * cc * nn / (2 * ua))) :
    √(cc * kk * (rb * nn ^ 3) / (2 * ua * kk * nn ^ 2)) = ks := by
  subst eks
  field_simp

/-- With a guard of gm cells, the derivatives of the updating cost per step and the rebuilding cost per step with respect to the half-width kk are equal and opposite at kk = gm + ks. -/
theorem marginal_costs_balance_at_guarded_half_width (ua rb cc nn gm ks : ℝ) (hua : 0 < ua) (hrb : 0 < rb) (hcc : 0 < cc) (hnn : 0 < nn)
    (hgm : 0 < gm) (hne : gm + ks - gm ≠ 0) (eks : ks = √(rb * cc * nn / (2 * ua))) :
    deriv (fun kk ↦ 2 * ua * kk * nn ^ 2) (gm + ks) = -deriv (fun kk ↦ rb * cc * nn ^ 3 / (kk - gm)) (gm + ks) := by
  subst eks
  have hder1 : HasDerivAt (fun kk ↦ 2 * ua * kk * nn ^ 2) _ (gm + √(rb * cc * nn / (2 * ua))) :=
    ((hasDerivAt_id' _).const_mul (2 * ua)).mul_const (nn ^ 2)
  have hder2 : HasDerivAt (fun kk ↦ rb * cc * nn ^ 3 / (kk - gm)) _ (gm + √(rb * cc * nn / (2 * ua))) :=
    (hasDerivAt_const _ (rb * cc * nn ^ 3)).fun_div ((hasDerivAt_id' _).sub_const gm) (by positivity)
  rw [hder1.deriv, hder2.deriv]
  grind

end NarrowBandLevelSetMethodFor
